import Mathlib

/-!
# Algebraic steps for an attractive well in three dimensions and on a nanotube

An electron of effective mass M moves in an attractive potential V ≤ 0; hb is ħ.

In three dimensions, V is a spherical square well of radius b. Inside it, a bound s wave has reduced radial function u(r) ∝ sin(zr/b), where r is the distance from the centre and z is the interior wavenumber times b.

On a nanotube, modelled as a line with coordinate x, V is bounded and vanishes at infinity. The integrals S = −∫V dx and Jj = ∫|xV| dx are finite and positive. Two energy estimates are taken as given. A normalised real wavefunction ψ has energy at least ħ²p²/(2M) − pS, where p = √(∫(dψ/dx)² dx). The trial function √k exp(−k|x|), with k > 0, has energy at most ħ²k²/(2M) − kS + 2k²·Jj.
-/

open Real

namespace AlgebraicStepsForAnAttractiveWell

/-- For u(r) = sin(zr/b) with sin z ≠ 0, the radius b times the logarithmic derivative (du/dr)/u at the well's edge r = b equals z cot z. -/
theorem interior_s_wave_log_derivative_at_well_edge (b z : ℝ) (hb : 0 < b) (hz : 0 < z) (hne : sin (z * b / b) ≠ 0) (hne1 : sin z ≠ 0) :
    b * deriv (fun r ↦ sin (z * r / b)) b / sin (z * b / b) = z * cos z / sin z := by
  have hder : HasDerivAt (fun r ↦ sin (z * r / b)) _ b :=
    (((hasDerivAt_id' _).const_mul z).div_const b).sin
  rw [hder.deriv]
  field_simp

/-- At p = MS/ħ², the lower energy estimate on the line, ħ²p²/(2M) − pS, equals −MS²/(2ħ²). -/
theorem line_energy_lower_estimate_value (M hb S : ℝ) (hM : 0 < M) (hhb : 0 < hb) (hS : 0 < S) :
    hb ^ 2 * (M * S / hb ^ 2) ^ 2 / (2 * M) - M * S / hb ^ 2 * S = (-M) * S ^ 2 / (2 * hb ^ 2) := by
  field_simp
  ring

/-- At k = MS/ħ², the upper estimate of the trial energy on the line, ħ²k²/(2M) − kS + 2k²·Jj, equals −MS²/(2ħ²) times the factor 1 − 4M·Jj/ħ². -/
theorem line_trial_energy_upper_estimate_value (M hb S Jj : ℝ) (hM : 0 < M) (hhb : 0 < hb) (hS : 0 < S) (hJj : 0 < Jj) :
    hb ^ 2 * (M * S / hb ^ 2) ^ 2 / (2 * M) - M * S / hb ^ 2 * S + 2 * (M * S / hb ^ 2) ^ 2 * Jj = (-M) * S ^ 2 / (2 * hb ^ 2) * (1 - 4 * M * Jj / hb ^ 2) := by
  field_simp
  ring

end AlgebraicStepsForAnAttractiveWell
